import Mathlib

/-!
# Fano profile of a Raman line: height identity and slope

A phonon line in a Raman spectrum is taken to have the Fano shape I(ω) = I∞ (k + ep)²/(1 + ep²). Here ω is the Raman shift, and I∞ > 0 is the intensity level that the profile approaches far from the line on both sides. The variable ep = 2(ω − ω₀)/Γ is the signed detuning of the Raman shift from the renormalised phonon frequency ω₀, in units of Γ/2, where Γ > 0 is the full width parameter. The real number k ≠ 0 is the Fano asymmetry parameter, usually written q. The normalised profile is I/I∞ = (k + ep)²/(1 + ep²).
-/

open Real

namespace FanoProfileOfARamanLine

/-- The difference between 1 + k² and the normalised Fano profile at detuning ep equals (1 − k·ep)²/(1 + ep²). -/
theorem one_add_sq_sub_fano_profile (ep k : ℝ) (hne : 1 + ep ^ 2 ≠ 0) :
    1 + k ^ 2 - (k + ep) ^ 2 / (1 + ep ^ 2) = (1 - k * ep) ^ 2 / (1 + ep ^ 2) := by
  field_simp
  ring

/-- The derivative of the normalised Fano profile with respect to the detuning ep is 2(k + ep)(1 − k·ep)/(1 + ep²)². -/
theorem deriv_fano_profile (ep k : ℝ) (hne : 1 + ep ^ 2 ≠ 0) (hne1 : (1 + ep ^ 2) ^ 2 ≠ 0) :
    deriv (fun ep ↦ (k + ep) ^ 2 / (1 + ep ^ 2)) ep = 2 * (k + ep) * (1 - k * ep) / (1 + ep ^ 2) ^ 2 := by
  have hder : HasDerivAt (fun ep ↦ (k + ep) ^ 2 / (1 + ep ^ 2)) _ ep :=
    (((hasDerivAt_id' _).const_add k).fun_pow 2).fun_div (((hasDerivAt_id' _).fun_pow 2).const_add 1) hne
  rw [hder.deriv]
  ring

end FanoProfileOfARamanLine
